import Mathlib

/-!
# Singlet and triplet pair terms in MP2 and charge clouds of an ethylene model

In the second-order Møller–Plesset (MP2) energy of a closed-shell molecule with real orbitals, take occupied orbitals i, j and empty orbitals a, b. K = (ia|jb) and L = (ib|ja) are repulsion integrals in charge-cloud order, a charge cloud being a product of two orbitals. Sy = (K + L)/2 and An = (K − L)/2 are the symmetric and antisymmetric parts of K. Sy² is the numerator of the singlet-pair term of the energy, and 3·An² that of the triplet-pair term.

In a model of the ethylene double bond, h1 and h2 are the values at one point of the in-plane hybrids on carbon atoms 1 and 2, and p1 and p2 those of the out-of-plane orbitals. The occupied orbitals are σ = (h1 + h2)/√2 and π = (p1 + p2)/√2. The empty ones are σ* = (h1 − h2)/√2 and π* = (p1 − p2)/√2.
-/

open Real

namespace SingletAndTripletPairTermsIn

/-- The singlet numerator Sy² and the triplet numerator 3·An² add up to K² + L² − K·L. -/
theorem singlet_plus_triplet_numerator_in_repulsion_integrals (K L An Sy : ℝ) (eAn : An = (K - L) / 2) (eSy : Sy = (K + L) / 2) :
    Sy ^ 2 + 3 * An ^ 2 = K ^ 2 + L ^ 2 - K * L := by
  subst eSy eAn
  ring

/-- The charge cloud σσ* equals half the difference of the squared hybrids on the two carbon atoms, (h1² − h2²)/2. -/
theorem sigma_sigma_star_cloud_eq_half_difference_of_hybrid_densities (h1 h2 : ℝ) :
    (h1 + h2) / √2 * (h1 - h2) / √2 = (h1 ^ 2 - h2 ^ 2) / 2 := by
  field_simp
  rw [Real.sq_sqrt (by positivity)]
  ring

/-- The charge cloud σπ* is the sum of a part made of one-atom products, (h1·p1 − h2·p2)/2, and a part made of two-atom products, (h2·p1 − h1·p2)/2. -/
theorem sigma_pi_star_cloud_eq_one_atom_plus_two_atom_part (h1 h2 p1 p2 : ℝ) :
    (h1 + h2) / √2 * (p1 - p2) / √2 = (h1 * p1 - h2 * p2) / 2 + (h2 * p1 - h1 * p2) / 2 := by
  field_simp
  rw [Real.sq_sqrt (by positivity)]
  ring

/-- The charge cloud πσ* is the sum of a part made of one-atom products, (h1·p1 − h2·p2)/2, and a part made of two-atom products, (h1·p2 − h2·p1)/2. -/
theorem pi_sigma_star_cloud_eq_one_atom_plus_two_atom_part (h1 h2 p1 p2 : ℝ) :
    (p1 + p2) / √2 * (h1 - h2) / √2 = (h1 * p1 - h2 * p2) / 2 + (h1 * p2 - h2 * p1) / 2 := by
  field_simp
  rw [Real.sq_sqrt (by positivity)]
  ring

end SingletAndTripletPairTermsIn
